import Mathlib

/-!
# Gel point of a chelated zinc-tin sol

In a sol of zinc and tin cations, hydroxyl groups condense in pairs to form oxygen bridges. A zinc cation has 2 condensable sites and a tin cation 4, and a chelating ligand can block sites. Each site is free independently of the others, with probability u on zinc and v on tin; x is the zinc fraction of the cations. All free sites are taken as equally reactive, pairing is random, and finite clusters contain no loops. The gel point is where the mean number of onward bonds per cation reached through a bond equals 1. The conversion there, as the fraction of free sites that have reacted, is ac = (x u + 2(1 − x) v) / (x u² + 6(1 − x) v²). This formula is the starting point of the theorems. The factor lam multiplies both u and v.
-/

open Real

namespace GelPointOfAChelatedZinc

/-- For a sol without zinc (x = 0), the formula for the gel-point conversion reduces to 1/(3v). -/
theorem gel_conversion_of_pure_tin_sol (u v : ℝ) (hu : 0 < u) (hv : 0 < v) (hne : 0 * u ^ 2 + 6 * (1 - 0) * v ^ 2 ≠ 0) :
    (0 * u + 2 * (1 - 0) * v) / (0 * u ^ 2 + 6 * (1 - 0) * v ^ 2) = 1 / (3 * v) := by
  field_simp
  ring

/-- At fixed composition and fixed v, the derivative of the gel-point conversion with respect to the free fraction u of the zinc sites is x(1 − 2 ac u) / (x u² + 6(1 − x) v²). -/
theorem deriv_gel_conversion_wrt_zinc_free_fraction (u v x ac : ℝ) (hu : 0 < u) (hv : 0 < v) (hx : 0 < x)
    (hne : x * u ^ 2 + 6 * (1 - x) * v ^ 2 ≠ 0)
    (eac : ac = (x * u + 2 * (1 - x) * v) / (x * u ^ 2 + 6 * (1 - x) * v ^ 2)) :
    deriv (fun u ↦ (x * u + 2 * (1 - x) * v) / (x * u ^ 2 + 6 * (1 - x) * v ^ 2)) u = x * (1 - 2 * ac * u) / (x * u ^ 2 + 6 * (1 - x) * v ^ 2) := by
  subst eac
  have hder : HasDerivAt (fun u ↦ (x * u + 2 * (1 - x) * v) / (x * u ^ 2 + 6 * (1 - x) * v ^ 2)) _ u :=
    (((hasDerivAt_id' _).const_mul x).add_const (2 * (1 - x) * v)).fun_div ((((hasDerivAt_id' _).fun_pow 2).const_mul x).add_const (6 * (1 - x) * v ^ 2)) hne
  rw [hder.deriv]
  field_simp
  ring

/-- At fixed composition and fixed u, the derivative of the gel-point conversion with respect to the free fraction v of the tin sites is 2(1 − x)(1 − 6 ac v) / (x u² + 6(1 − x) v²). -/
theorem deriv_gel_conversion_wrt_tin_free_fraction (u v x ac : ℝ) (hu : 0 < u) (hv : 0 < v) (hx : 0 < x)
    (hne : x * u ^ 2 + 6 * (1 - x) * v ^ 2 ≠ 0)
    (eac : ac = (x * u + 2 * (1 - x) * v) / (x * u ^ 2 + 6 * (1 - x) * v ^ 2)) :
    deriv (fun v ↦ (x * u + 2 * (1 - x) * v) / (x * u ^ 2 + 6 * (1 - x) * v ^ 2)) v = 2 * (1 - x) * (1 - 6 * ac * v) / (x * u ^ 2 + 6 * (1 - x) * v ^ 2) := by
  subst eac
  have hder : HasDerivAt (fun v ↦ (x * u + 2 * (1 - x) * v) / (x * u ^ 2 + 6 * (1 - x) * v ^ 2)) _ v :=
    (((hasDerivAt_id' _).const_mul (2 * (1 - x))).const_add (x * u)).fun_div ((((hasDerivAt_id' _).fun_pow 2).const_mul (6 * (1 - x))).const_add (x * u ^ 2)) hne
  rw [hder.deriv]
  grind

/-- If the free fractions of the zinc and tin sites are both multiplied by lam, the formula for the gel-point conversion gives ac/lam. -/
theorem gel_conversion_under_common_scaling_of_free_fractions (u v x lam ac : ℝ) (hu : 0 < u) (hv : 0 < v) (hx : 0 < x) (hlam : 0 < lam)
    (hne : x * u ^ 2 + 6 * (1 - x) * v ^ 2 ≠ 0)
    (hne1 : x * (lam * u) ^ 2 + 6 * (1 - x) * (lam * v) ^ 2 ≠ 0)
    (eac : ac = (x * u + 2 * (1 - x) * v) / (x * u ^ 2 + 6 * (1 - x) * v ^ 2)) :
    (x * lam * u + 2 * (1 - x) * lam * v) / (x * (lam * u) ^ 2 + 6 * (1 - x) * (lam * v) ^ 2) = ac / lam := by
  subst eac
  field_simp

end GelPointOfAChelatedZinc
